import Mathlib

/-!
# Minimising the quadratic behind Ozawa's bound on measurement noise

A system observable A is measured through a unitary interaction U and an apparatus pointer M. The noise operator is N = U†MU − A, and ε² = ⟨N²⟩ in the initial state. The premises are conservation of L = L₁ + L₂ (system plus apparatus), [U, L] = 0, and the Yanase condition [M, L₂] = 0. With the real number C = i⟨[A, L₁]⟩, non-negativity of a squared norm gives 0 ≤ ε² − tC + t² Var L for every real t. Minimising over t yields Ozawa's bound ε² ≥ C²/(4 Var L). The theorems are the calculus and algebra steps of this minimisation.

Vt is Var L, the variance of the total conserved quantity in the initial state, Cc is C, and t is the free real parameter. Both theorems assume Vt > 0 and Cc > 0.
-/

open Real

namespace MinimisingTheQuadraticBehindOzawaS

/-- At t = C/(2 Var L), the derivative of t² Var L with respect to t equals C. This is the condition for ε² − tC + t² Var L to be stationary there. -/
theorem variance_term_slope_at_optimal_parameter (Vt Cc : ℝ) (hVt : 0 < Vt) (hCc : 0 < Cc) :
    deriv (fun t ↦ t ^ 2 * Vt) (Cc / (2 * Vt)) = Cc := by
  have hder : HasDerivAt (fun t ↦ t ^ 2 * Vt) _ (Cc / (2 * Vt)) :=
    ((hasDerivAt_id' _).fun_pow 2).mul_const Vt
  rw [hder.deriv]
  grind

/-- At t = C/(2 Var L), the expression tC − t² Var L equals C²/(4 Var L), the right side of Ozawa's bound. -/
theorem value_at_optimal_parameter_eq_ozawa_bound (Vt Cc : ℝ) (hVt : 0 < Vt) (hCc : 0 < Cc) :
    Cc / (2 * Vt) * Cc - (Cc / (2 * Vt)) ^ 2 * Vt = Cc ^ 2 / (4 * Vt) := by
  field_simp
  ring

end MinimisingTheQuadraticBehindOzawaS
